import Mathlib

/-!
# Distributed gate resistance of a transistor finger: feed slope and the denominator of Mason's gain

A transistor gate finger of width W and uniformly spread resistance R is fed at one end and open at the other; its slices are identical quasi-static transistors with grounded source. Here w is the angular frequency, k the total gate capacitance Cgs + Cgd, q = Cgd/k, g the transconductance and d the drain–source conductance.

With the drain ac-shorted, the gate voltage relative to the feed is cosh(x(1 − s))/cosh x, where s is the distance from the feed divided by W. Physically x = √(jwRk) is complex; the first theorem takes x real.

Write tanh(x)/x = a − jb for the complex x. With port 1 the gate and port 2 the drain, the admittance parameters' real parts are taken as given:
Re y₁₁ = wkb,
Re y₁₂ = −wqkb,
Re y₂₁ = ga − wqkb,
Re y₂₂ = d + qg(1 − a) + wq²kb.
-/

open Real

namespace DistributedGateResistanceOfATransistor

/-- For real x > 0, the negative derivative of the profile cosh(x(1 − s))/cosh x with respect to s, at the feed s = 0, equals x tanh x. -/
theorem gate_voltage_profile_slope_at_feed (x : ℝ) (hx : 0 < x) :
    -deriv (fun s ↦ cosh (x * (1 - s)) / cosh x) 0 = x * tanh x := by
  have hder : HasDerivAt (fun s ↦ cosh (x * (1 - s)) / cosh x) _ 0 :=
    (((hasDerivAt_id' _).const_sub 1).const_mul x).cosh.div_const (cosh x)
  rw [hder.deriv]
  simp only [Real.sinh_eq, Real.cosh_eq, Real.tanh_eq_sinh_div_cosh]
  field_simp
  ring

/-- With the given real parts and all seven parameters positive, the bracket Re y₁₁ · Re y₂₂ − Re y₁₂ · Re y₂₁ in the denominator of Mason's unilateral gain equals wkb(d + qg). -/
theorem mason_gain_denominator_bracket_simplifies (a b g d w k q : ℝ) (ha : 0 < a) (hb : 0 < b) (hg : 0 < g) (hd : 0 < d) (hw : 0 < w)
    (hk : 0 < k) (hq : 0 < q) :
    w * k * b * (d + q * g * (1 - a) + w * q ^ 2 * k * b) + w * q * k * b * (g * a - w * q * k * b) = w * k * b * (d + q * g) := by
  ring

end DistributedGateResistanceOfATransistor
